import Mathlib

/-!
# Falling output of a subthreshold inverter for step and ramp inputs

An inverter's output node, of constant capacitance C, starts at the supply voltage V_DD and discharges through an n-channel transistor below threshold; the p-channel transistor is treated as open. With the steady-state current holding at each instant, the output voltage obeys C dV/dt = −I_on·g·(1 − exp(−V/φ)). Here φ = k_BT/q is the thermal voltage, I_on the current for V ≫ φ at gate voltage V_G = V_DD, and g = exp((V_G − V_DD)/(nφ)), with slope factor n. A step input gives g = 1; during a linear input ramp from 0 to V_DD, g = exp(−bb·(1 − tt/trr)).

The symbols are aa = V_DD/(2φ), bb = V_DD/(nφ), the time tt and the ramp duration trr, both in units of τ = Cφ/I_on. The logarithms represent V/φ, and the derivative is taken with respect to tt.
-/

open Real

namespace FallingOutputOfASubthresholdInverter

/-- For a step input, the waveform V/φ = ln(1 + (exp(2·aa) − 1)·exp(−t/τ)) takes the value 2·aa at t = 0, which corresponds to V = V_DD. -/
theorem step_waveform_starts_at_supply_voltage (aa : ℝ) (haa : 0 < aa) :
    log (1 + (exp (2 * aa) - 1) * exp (-0)) = 2 * aa := by
  norm_num

/-- Let u = 1 + (exp(2·aa) − 1)·exp(−G), with G = (trr/bb)·(exp(−bb·(1 − tt/trr)) − exp(−bb)). For positive aa, bb, tt and trr and nonzero u, the waveform V/φ = ln u has derivative −exp(−bb·(1 − tt/trr))·(1 − 1/u) with respect to tt, as the discharge equation requires during the ramp. -/
theorem ramp_waveform_satisfies_discharge_equation (aa bb tt trr : ℝ) (haa : 0 < aa) (hbb : 0 < bb) (htt : 0 < tt) (htrr : 0 < trr)
    (hne : 1 + (exp (2 * aa) - 1) * exp ((-trr) / bb * (exp ((-bb) * (1 - tt / trr)) - exp (-bb))) ≠ 0) :
    deriv (fun tt ↦ log (1 + (exp (2 * aa) - 1) * exp ((-trr) / bb * (exp ((-bb) * (1 - tt / trr)) - exp (-bb))))) tt = (-exp ((-bb) * (1 - tt / trr))) * (1 - 1 / (1 + (exp (2 * aa) - 1) * exp ((-trr) / bb * (exp ((-bb) * (1 - tt / trr)) - exp (-bb))))) := by
  have hder : HasDerivAt (fun tt ↦ log (1 + (exp (2 * aa) - 1) * exp ((-trr) / bb * (exp ((-bb) * (1 - tt / trr)) - exp (-bb))))) _ tt :=
    ((((((((hasDerivAt_id' _).div_const trr).const_sub 1).const_mul (-bb)).exp.sub_const (exp (-bb))).const_mul ((-trr) / bb)).exp.const_mul (exp (2 * aa) - 1)).const_add 1).log hne
  rw [hder.deriv]
  grind

end FallingOutputOfASubthresholdInverter
